import Mathlib

/-!
# Average run length of a normal CUSUM chart in the diffusion approximation

A one-sided CUSUM chart monitors wafer bow, read once per run after Si₃N₄ deposition. The readings are independent and normal. Each run adds the standardized deviation from target minus a reference value k to the sum, which is reset to 0 whenever it would become negative. The chart signals when the sum reaches the limit h.

D is the mean step of the sum per run, in standard deviations of a reading, and is taken as positive. B = h + 2ρ is the corrected limit in the same unit, where ρ is the limiting mean overshoot over a distant barrier at D = 0. A is the average run length, the mean number of runs up to and including the signal. The premise is its corrected diffusion approximation, A = (exp(−2DB) + 2DB − 1)/(2D²).
-/

open Real

namespace AverageRunLengthOfANormal

/-- The approximate average run length is B² times a function of the single product x = 2DB, namely 2(exp(−x) + x − 1)/x². -/
theorem run_length_eq_limit_sq_mul_scaling_function (D B A : ℝ) (hD : 0 < D) (hB : 0 < B)
    (eA : A = (exp ((-2) * D * B) + 2 * D * B - 1) / (2 * D ^ 2)) :
    A = B ^ 2 * (2 * (exp (-(2 * D * B)) + 2 * D * B - 1) / (2 * D * B) ^ 2) := by
  subst eA
  field_simp

/-- At fixed mean step D, the local exponent of the approximate average run length in the corrected limit, (B/A)·∂A/∂B, equals x(1 − exp(−x))/(exp(−x) + x − 1) with x = 2DB. -/
theorem local_exponent_of_run_length_in_limit (D B A : ℝ) (hD : 0 < D) (hB : 0 < B) (hne : A ≠ 0)
    (hne1 : exp (-(2 * D * B)) + 2 * D * B - 1 ≠ 0)
    (eA : A = (exp ((-2) * D * B) + 2 * D * B - 1) / (2 * D ^ 2)) :
    B * deriv (fun B ↦ (exp ((-2) * D * B) + 2 * D * B - 1) / (2 * D ^ 2)) B / A = 2 * D * B * (1 - exp (-(2 * D * B))) / (exp (-(2 * D * B)) + 2 * D * B - 1) := by
  subst eA
  have hder : HasDerivAt (fun B ↦ (exp ((-2) * D * B) + 2 * D * B - 1) / (2 * D ^ 2)) _ B :=
    ((((hasDerivAt_id' _).const_mul ((-2) * D)).exp.fun_add ((hasDerivAt_id' _).const_mul (2 * D))).sub_const 1).div_const (2 * D ^ 2)
  rw [hder.deriv]
  field_simp
  ring

end AverageRunLengthOfANormal
